import Mathlib

/-!
# Carrier loss and density profile in a p⁺–n–n⁺ diode at open circuit

After forward current is interrupted, electron–hole pairs in the neutral n-type base of a silicon p⁺–n–n⁺ diode recombine in the bulk and in the two emitters. ps is the hole density and Ns the density of ionized donors, so the electron density is ps + Ns. With Boltzmann statistics, the terminal voltage is kT/q times the logarithm of the product of both densities, up to a constant.

The other theorems take high injection, with both densities equal to ps. Ws is the base width, taus the bulk lifetime and Ds the ambipolar diffusion coefficient. Hs is the sum of the two emitter recombination coefficients in the theorem on the loss rate, and the coefficient of each single emitter in the theorems on the profile. There, xs is the distance from mid-base, ps the density at mid-base, and the first-order profile is ps − Hs·ps²·xs²/(Ws·Ds).
-/

open Real

namespace CarrierLossAndDensityProfileIn

/-- The derivative of the logarithm of the electron–hole density product with respect to the hole density, times the hole density, is 1 + ps/(ps + Ns). -/
theorem log_carrier_product_response_to_relative_hole_density (ps Ns : ℝ) (hps : 0 < ps) (hNs : 0 < Ns) :
    deriv (fun ps ↦ log (ps * (ps + Ns))) ps * ps = 1 + ps / (ps + Ns) := by
  have hder : HasDerivAt (fun ps ↦ log (ps * (ps + Ns))) _ ps :=
    ((hasDerivAt_id' _).fun_mul ((hasDerivAt_id' _).add_const Ns)).log (by positivity)
  rw [hder.deriv]
  field_simp

/-- The derivative of the total loss rate ps/taus + Hs·ps²/Ws with respect to the density is 1/taus + 2·Hs·ps/Ws. -/
theorem deriv_of_bulk_and_emitter_loss_rate (ps Hs Ws taus : ℝ) (hps : 0 < ps) (hHs : 0 < Hs) (hWs : 0 < Ws) (htaus : 0 < taus) :
    deriv (fun ps ↦ ps / taus + Hs * ps ^ 2 / Ws) ps = 1 / taus + 2 * Hs * ps / Ws := by
  have hder : HasDerivAt (fun ps ↦ ps / taus + Hs * ps ^ 2 / Ws) _ ps :=
    ((hasDerivAt_id' _).div_const taus).fun_add ((((hasDerivAt_id' _).fun_pow 2).const_mul Hs).div_const Ws)
  rw [hder.deriv]
  ring

/-- For the parabolic density profile, the outward diffusion flux at the base end xs = Ws/2 equals Hs·ps², the recombination rate per unit area of one emitter evaluated with the mid-base density. -/
theorem diffusion_flux_at_base_end_eq_emitter_recombination (ps Hs Ws Ds : ℝ) (hps : 0 < ps) (hHs : 0 < Hs) (hWs : 0 < Ws) (hDs : 0 < Ds) :
    (-Ds) * deriv (fun xs ↦ ps - Hs * ps ^ 2 * xs ^ 2 / (Ws * Ds)) (Ws / 2) = Hs * ps ^ 2 := by
  have hder : HasDerivAt (fun xs ↦ ps - Hs * ps ^ 2 * xs ^ 2 / (Ws * Ds)) _ (Ws / 2) :=
    ((((hasDerivAt_id' _).fun_pow 2).const_mul (Hs * ps ^ 2)).div_const (Ws * Ds)).const_sub ps
  rw [hder.deriv]
  field_simp
  ring

/-- For the parabolic profile, the density drop from mid-base to either end, divided by the mid-base density, is Hs·ps·Ws/(4·Ds). -/
theorem relative_density_drop_from_mid_base_to_end (ps Hs Ws Ds : ℝ) (hps : 0 < ps) (hHs : 0 < Hs) (hWs : 0 < Ws) (hDs : 0 < Ds) :
    (ps - (ps - Hs * ps ^ 2 * (Ws / 2) ^ 2 / (Ws * Ds))) / ps = Hs * ps * Ws / (4 * Ds) := by
  field_simp
  ring

end CarrierLossAndDensityProfileIn
